import Mathlib

/-!
# Vacancy–interstitial recombination in an implanted layer: excess rate and capture rate

Ion implantation, such as aluminium into hot 4H-SiC, creates vacancies and interstitials, which are lost to sinks or recombine. In the first theorem, v and w are the vacancy and interstitial concentrations, and v0 and w0 are their steady-state values. The recombination rate per volume is K·v·w, with a constant coefficient K.

To estimate K, the defects are assumed to be dilute, to diffuse independently and to annihilate when their separation falls to the capture radius r. In the second theorem, rho is the distance from a vacancy, Dr is the sum of the interstitial and vacancy diffusion coefficients, and cinf is the interstitial concentration far away. The steady, spherically symmetric interstitial profile is taken as cinf·(1 − r/rho), which vanishes at rho = r; deriv is its derivative with respect to rho. All these quantities are positive.
-/

open Real

namespace VacancyInterstitialRecombinationInAnImplanted

/-- The excess of the concentration product v·w over its steady-state value, which is the excess recombination rate divided by K, equals w times the vacancy deviation v − v0 plus v0 times the interstitial deviation w − w0. -/
theorem excess_recombination_in_terms_of_deviations (v w v0 w0 : ℝ) (hv : 0 < v) (hw : 0 < w) (hv0 : 0 < v0) (hw0 : 0 < w0) :
    v * w - v0 * w0 = w * (v - v0) + v0 * (w - w0) := by
  ring

/-- For the interstitial profile cinf·(1 − r/rho), the inward diffusive flow through a sphere of radius rho around the vacancy, 4π·rho²·Dr times the radial derivative of the profile, equals 4π·r·Dr·cinf, independent of rho. -/
theorem inward_flow_through_sphere_independent_of_radius (rho r Dr cinf : ℝ) (hrho : 0 < rho) (hr : 0 < r) (hDr : 0 < Dr) (hcinf : 0 < cinf) :
    4 * π * rho ^ 2 * Dr * deriv (fun rho ↦ cinf * (1 - r / rho)) rho = 4 * π * r * Dr * cinf := by
  have hder : HasDerivAt (fun rho ↦ cinf * (1 - r / rho)) _ rho :=
    (((hasDerivAt_const _ r).fun_div (hasDerivAt_id' _) (by positivity)).const_sub 1).const_mul cinf
  rw [hder.deriv]
  field_simp
  ring

end VacancyInterstitialRecombinationInAnImplanted
